import Mathlib

/-!
# Hole injection into the neutral region of a Schottky contact

A forward-biased metal contact on n-type semiconductor injects holes into a uniformly doped, quasi-neutral region 0 < x < L. Transport is steady and one-dimensional, without recombination. Jn and Jp are the electron and hole current densities, μn and μp the mobilities, and q is the elementary charge.

a = Jn/(q μn), b = Jp/(q μp), p is the hole density, N the donor density, Vt = kT/q, Ef the electric field and dp = dp/dx. The electron density is N + p.

For hole densities small against N, yl = p/N is the hole profile, with values w0 at x = 0 and wL at x = L. Further, xi = x/ℓ and u = L/ℓ with ℓ = Vt N/a, and rl = (μn/μp)(Jp/Jn) is the scaled injection ratio. g = ni²/N² with the intrinsic density ni, and j = Jn/Js with the electron saturation current density Js.
-/

open Real

namespace HoleInjectionIntoTheNeutralRegion

/-- The field (a + b)/(N + 2p), together with the hole gradient from the hole current equation, satisfies the drift-diffusion equation for the electron current. -/
theorem electron_current_equation_from_field_and_hole_gradient (a b p N Vt Ef dp : ℝ) (ha : 0 < a) (hb : 0 < b) (hp : 0 < p) (hN : 0 < N) (hVt : 0 < Vt)
    (eEf : Ef = (a + b) / (N + 2 * p)) (edp : dp = (p * Ef - b) / Vt) :
    (N + p) * Ef + Vt * dp = a := by
  subst edp eEf
  field_simp
  ring

/-- With the field eliminated, the hole density gradient is (a p − b (N + p)) / (Vt (N + 2p)). -/
theorem hole_gradient_in_terms_of_currents (a b p N Vt Ef dp : ℝ) (ha : 0 < a) (hb : 0 < b) (hp : 0 < p) (hN : 0 < N) (hVt : 0 < Vt)
    (eEf : Ef = (a + b) / (N + 2 * p)) (edp : dp = (p * Ef - b) / Vt) :
    dp = (a * p - b * (N + p)) / (Vt * (N + 2 * p)) := by
  subst edp eEf
  field_simp
  ring

/-- The exponential hole profile, with rl expressed through w0, wL and u, has a derivative with respect to xi equal to yl − rl. -/
theorem exponential_hole_profile_satisfies_linearized_equation (xi w0 wL u rl yl : ℝ) (hxi : 0 < xi) (hw0 : 0 < w0) (hwL : 0 < wL) (hu : 0 < u)
    (hne : 1 - exp (-u) ≠ 0) (erl : rl = (w0 - wL * exp (-u)) / (1 - exp (-u)))
    (eyl : yl = rl + (w0 - rl) * exp xi) :
    deriv (fun xi ↦ (w0 - wL * exp (-u)) / (1 - exp (-u)) + (w0 - (w0 - wL * exp (-u)) / (1 - exp (-u))) * exp xi) xi = yl - rl := by
  subst eyl erl
  have hder : HasDerivAt (fun xi ↦ (w0 - wL * exp (-u)) / (1 - exp (-u)) + (w0 - (w0 - wL * exp (-u)) / (1 - exp (-u))) * exp xi) _ xi :=
    ((hasDerivAt_id' _).exp.const_mul (w0 - (w0 - wL * exp (-u)) / (1 - exp (-u)))).const_add ((w0 - wL * exp (-u)) / (1 - exp (-u)))
  rw [hder.deriv]
  ring

/-- For the boundary values w0 = g (1 + j) and wL = g, the expression for the scaled injection ratio becomes g (1 + j/(1 − exp(−u))). -/
theorem scaled_injection_ratio_at_low_hole_density (u g j : ℝ) (hu : 0 < u) (hg : 0 < g) (hj : 0 < j) (hne : 1 - exp (-u) ≠ 0) :
    (g * (1 + j) - g * exp (-u)) / (1 - exp (-u)) = g * (1 + j / (1 - exp (-u))) := by
  field_simp
  ring

end HoleInjectionIntoTheNeutralRegion
